import Mathlib

/-!
# Porosity of a porous silica film from its relative permittivity

A porous fluorinated silica film consists of a solid skeleton of relative permittivity ks and empty pores of relative permittivity 1. Both are treated as linear, isotropic continuous media without free charge at their interfaces. In the coated-ball model, a spherical skeleton core fills the volume fraction f of a ball, and a void shell fills the rest. The ball lies in a medium of relative permittivity kc = (1 + 2·f·bt)/(1 − f·bt), with bt = (ks − 1)/(ks + 2), and the uniform field applied outside it stays unchanged. The shell field has a uniform part and a dipole part; cc = 3/(ks + 2) is the core field divided by the uniform part. The film's relative permittivity is k. Pf is the porosity (pore volume divided by film volume) inferred from k for void-coated skeleton grains, and Pp is that for isolated spherical pores in skeleton shells.
-/

open Real

namespace PorosityOfAPorousSilicaFilm

/-- For the medium that leaves the field outside the coated ball unchanged, (kc − 1)/(kc + 2) equals the skeleton fraction f times bt. -/
theorem coated_ball_clausius_mossotti_relation (ks f bt kc : ℝ) (hks : 0 < ks) (hf : 0 < f) (hne : 1 - f * bt ≠ 0) (hne1 : kc + 2 ≠ 0)
    (ebt : bt = (ks - 1) / (ks + 2)) (ekc : kc = (1 + 2 * f * bt) / (1 - f * bt)) :
    (kc - 1) / (kc + 2) = f * bt := by
  subst ekc ebt
  grind

/-- The core field and the uniform part of the shell field, weighted by their volume fractions, add up to 1 − f·bt, which is the outer field. All fields are in units of the uniform part of the shell field. -/
theorem mean_field_in_ball_eq_outer_field (ks f bt cc : ℝ) (hks : 0 < ks) (hf : 0 < f) (ebt : bt = (ks - 1) / (ks + 2))
    (ecc : cc = 3 / (ks + 2)) :
    f * cc + (1 - f) = 1 - f * bt := by
  subst ecc ebt
  field_simp
  ring

/-- The displacement in the core and the uniform part of the displacement in the shell, weighted by their volume fractions, add up to 1 + 2·f·bt, which is the outer displacement. All displacements are divided by ε₀ and by the uniform part of the shell field. -/
theorem mean_displacement_in_ball_eq_outer_displacement (ks f bt cc : ℝ) (hks : 0 < ks) (hf : 0 < f) (ebt : bt = (ks - 1) / (ks + 2))
    (ecc : cc = 3 / (ks + 2)) :
    f * ks * cc + (1 - f) = 1 + 2 * f * bt := by
  subst ecc ebt
  field_simp
  ring

/-- The porosity for void-coated skeleton grains, Pf = 1 − (k − 1)(ks + 2)/((k + 2)(ks − 1)), equals 3(ks − k)/((k + 2)(ks − 1)). -/
theorem porosity_over_common_denominator (ks k Pf : ℝ) (hks : 0 < ks) (hk : 0 < k) (hne : (k + 2) * (ks - 1) ≠ 0)
    (ePf : Pf = 1 - (k - 1) * (ks + 2) / ((k + 2) * (ks - 1))) :
    Pf = 3 * (ks - k) / ((k + 2) * (ks - 1)) := by
  subst ePf
  grind

/-- For positive k, the derivative of (k − 1)/(k + 2) with respect to the film permittivity k is 3/(k + 2)². -/
theorem deriv_clausius_mossotti_ratio (k : ℝ) (hk : 0 < k) :
    deriv (fun k ↦ (k - 1) / (k + 2)) k = 3 / (k + 2) ^ 2 := by
  have hder : HasDerivAt (fun k ↦ (k - 1) / (k + 2)) _ k :=
    ((hasDerivAt_id' _).sub_const 1).fun_div ((hasDerivAt_id' _).add_const 2) (by positivity)
  rw [hder.deriv]
  ring

/-- The ratio of the uniform part of the shell field to the outer field, 1/(1 − f·bt), equals the Lorentz local-field factor (kc + 2)/3. -/
theorem uniform_shell_field_ratio_eq_lorentz_factor (ks f bt kc : ℝ) (hks : 0 < ks) (hf : 0 < f) (hne : 1 - f * bt ≠ 0)
    (ebt : bt = (ks - 1) / (ks + 2)) (ekc : kc = (1 + 2 * f * bt) / (1 - f * bt)) :
    1 / (1 - f * bt) = (kc + 2) / 3 := by
  subst ekc ebt
  grind

/-- The porosity Pp = (ks − k)(2ks + 1)/((ks − 1)(k + 2ks)) satisfies the coated-ball relation for void cores in skeleton shells, (k − ks)/(k + 2ks) = Pp(1 − ks)/(1 + 2ks). -/
theorem isolated_pore_porosity_satisfies_coated_ball_relation (ks k Pp : ℝ) (hks : 0 < ks) (hk : 0 < k) (hne : (ks - 1) * (k + 2 * ks) ≠ 0)
    (ePp : Pp = (ks - k) * (2 * ks + 1) / ((ks - 1) * (k + 2 * ks))) :
    (k - ks) / (k + 2 * ks) = Pp * (1 - ks) / (1 + 2 * ks) := by
  subst ePp
  grind

end PorosityOfAPorousSilicaFilm
